import Mathlib

/-!
# Cycle time per oxide thickness in oxidation–abrasion polishing of SiC

The carbon face of a 4H-SiC wafer is polished in repeated cycles of three non-overlapping steps. Anodic oxidation grows an oxide of thickness x in the time (x² + p·x)/q, where p (a length) and q (a length squared per time) are the constants of the linear–parabolic growth law. A soft abrasive then strips the whole oxide, leaving the crystal untouched, at the rate r (oxide thickness per time). Each cycle also includes a dead time d. The constants p, q, r and d are positive and independent of x. The symbol slow denotes x/q + p/q + 1/r + d/x, the cycle time per unit of oxide thickness. The crystal thickness consumed per cycle is proportional to x, so the mean removal rate is inversely proportional to slow.
-/

open Real

namespace CycleTimePerOxideThicknessIn

/-- For an oxide thickness x > 0, the sum of oxidation time, stripping time and dead time, divided by x, equals x/q + p/q + 1/r + d/x. -/
theorem cycle_time_per_oxide_thickness (x p q r d slow : ℝ) (hx : 0 < x) (hp : 0 < p) (hq : 0 < q) (hr : 0 < r) (hd : 0 < d)
    (eslow : slow = x / q + p / q + 1 / r + d / x) :
    ((x ^ 2 + p * x) / q + x / r + d) / x = slow := by
  subst eslow
  field_simp

/-- The derivative of the cycle time per unit of oxide thickness with respect to the thickness x vanishes at x = √(q·d), for any positive growth constant p and strip rate r. -/
theorem cycle_time_per_oxide_thickness_stationary_at_sqrt (p q r d : ℝ) (hp : 0 < p) (hq : 0 < q) (hr : 0 < r) (hd : 0 < d) :
    deriv (fun x ↦ x / q + p / q + 1 / r + d / x) (√(q * d)) = 0 := by
  have hder : HasDerivAt (fun x ↦ x / q + p / q + 1 / r + d / x) _ (√(q * d)) :=
    ((((hasDerivAt_id' _).div_const q).add_const (p / q)).add_const (1 / r)).fun_add ((hasDerivAt_const _ d).fun_div (hasDerivAt_id' _) (by positivity))
  rw [hder.deriv]
  field_simp
  rw [Real.sq_sqrt (by positivity)]
  ring

end CycleTimePerOxideThicknessIn
